import Mathlib

/-!
# Electric field in a depleted silicon film on a buried oxide

A p-type silicon film lies on a buried oxide, with a gate below. The film is depleted of holes, its electron charge is neglected, and lateral fields are left out of the vertical electrostatics. The free surface carries no charge and has no normal field. The potential in the film is then ps − k (t z − z²/2), measured from that of the neutral film. Here z is the distance from the oxide interface towards the free surface, t is the film thickness, and ps is the potential at the oxide interface. The coefficient k is q N_A/ε_si, with the elementary charge q > 0, the uniform acceptor density N_A and the permittivity ε_si of silicon.
-/

open Real

namespace ElectricFieldInADepletedSilicon

/-- For the parabolic potential in the film, the derivative with respect to z vanishes at the free surface z = t. -/
theorem field_zero_at_free_surface (t k ps : ℝ) (ht : 0 < t) (hk : 0 < k) (hps : 0 < ps) :
    deriv (fun z ↦ ps - k * (t * z - z ^ 2 / 2)) t = 0 := by
  have hder : HasDerivAt (fun z ↦ ps - k * (t * z - z ^ 2 / 2)) _ t :=
    ((((hasDerivAt_id' _).const_mul t).fun_sub (((hasDerivAt_id' _).fun_pow 2).div_const 2)).const_mul k).const_sub ps
  rw [hder.deriv]
  ring

/-- For the same potential, the vertical electric field in the film at the oxide interface z = 0, counted positive towards the free surface, is k t. -/
theorem field_at_oxide_interface (t k ps : ℝ) (ht : 0 < t) (hk : 0 < k) (hps : 0 < ps) :
    -deriv (fun z ↦ ps - k * (t * z - z ^ 2 / 2)) 0 = k * t := by
  have hder : HasDerivAt (fun z ↦ ps - k * (t * z - z ^ 2 / 2)) _ 0 :=
    ((((hasDerivAt_id' _).const_mul t).fun_sub (((hasDerivAt_id' _).fun_pow 2).div_const 2)).const_mul k).const_sub ps
  rw [hder.deriv]
  ring

end ElectricFieldInADepletedSilicon
